import Mathlib

/-!
# Work function and image strength from tunnelling currents and their slopes

A tip and a surface of equal work function ph (φ) face each other across a vacuum gap x (s). The image force, of strength aa (a), lowers the mean barrier to φ − a/s. At fixed bias the tunnelling current is taken as I = I₀ exp(−y), with exponent yy (y) = A√(φs² − as). Here AA (A) = √(8m)/ħ, m is the electron mass, and φ, a and I₀ are independent of s. The logarithmic slope is kk (k) = −d ln I/ds, and bb is the length b = a/(2φ).

With p = y/(As) and q = k/A, current and slope at one gap give φ = 2pq − p² and a = 2sp(q − p). The two-gap method uses (k/A)² = φf, where f = (s−b)²/[s(s−2b)] has the logarithmic derivative g = ∂(ln f)/∂b = 2b/[(s−b)(s−2b)].
-/

open Real

namespace WorkFunctionAndImageStrengthFrom

/-- The quantity φs² − as under the square root in the tunnelling exponent equals φ[(s − b)² − b²], with b = a/(2φ). -/
theorem exponent_radicand_completed_square (ph aa x : ℝ) (hph : 0 < ph) (haa : 0 < aa) (hx : 0 < x) :
    ph * x ^ 2 - aa * x = ph * ((x - aa / (2 * ph)) ^ 2 - (aa / (2 * ph)) ^ 2) := by
  field_simp
  ring

/-- At fixed gap and exponent y, the work function 2pq − p² inferred at one gap has the derivative 2p/A with respect to the slope k. -/
theorem inferred_work_function_deriv_slope (x yy kk AA : ℝ) (hx : 0 < x) (hyy : 0 < yy) (hkk : 0 < kk) (hAA : 0 < AA) :
    deriv (fun kk ↦ 2 * (yy / (AA * x)) * (kk / AA) - (yy / (AA * x)) ^ 2) kk = 2 * (yy / (AA * x)) / AA := by
  have hder : HasDerivAt (fun kk ↦ 2 * (yy / (AA * x)) * (kk / AA) - (yy / (AA * x)) ^ 2) _ kk :=
    (((hasDerivAt_id' _).div_const AA).const_mul (2 * (yy / (AA * x)))).sub_const ((yy / (AA * x)) ^ 2)
  rw [hder.deriv]
  ring

/-- At fixed exponent y and slope k, the work function 2pq − p² inferred at one gap has the derivative −2sp(q − p)/s² with respect to the gap s. This is −a/s², with a the inferred image strength. -/
theorem inferred_work_function_deriv_gap (x yy kk AA : ℝ) (hx : 0 < x) (hyy : 0 < yy) (hkk : 0 < kk) (hAA : 0 < AA) :
    deriv (fun x ↦ 2 * (yy / (AA * x)) * (kk / AA) - (yy / (AA * x)) ^ 2) x = (-2) * x * (yy / (AA * x)) * (kk / AA - yy / (AA * x)) / x ^ 2 := by
  have hder : HasDerivAt (fun x ↦ 2 * (yy / (AA * x)) * (kk / AA) - (yy / (AA * x)) ^ 2) _ x :=
    ((((hasDerivAt_const _ yy).fun_div ((hasDerivAt_id' _).const_mul AA) (by positivity)).const_mul 2).mul_const (kk / AA)).fun_sub (((hasDerivAt_const _ yy).fun_div ((hasDerivAt_id' _).const_mul AA) (by positivity)).fun_pow 2)
  rw [hder.deriv]
  grind

/-- At fixed gap and exponent y, the image strength 2sp(q − p) inferred at one gap has the derivative 2sp/A with respect to the slope k. -/
theorem inferred_image_strength_deriv_slope (x yy kk AA : ℝ) (hx : 0 < x) (hyy : 0 < yy) (hkk : 0 < kk) (hAA : 0 < AA) :
    deriv (fun kk ↦ 2 * x * (yy / (AA * x)) * (kk / AA - yy / (AA * x))) kk = 2 * x * (yy / (AA * x)) / AA := by
  have hder : HasDerivAt (fun kk ↦ 2 * x * (yy / (AA * x)) * (kk / AA - yy / (AA * x))) _ kk :=
    (((hasDerivAt_id' _).div_const AA).sub_const (yy / (AA * x))).const_mul (2 * x * (yy / (AA * x)))
  rw [hder.deriv]
  ring

/-- At fixed exponent y and slope k, the image strength 2sp(q − p) inferred at one gap has the derivative 2p² with respect to the gap s. -/
theorem inferred_image_strength_deriv_gap (x yy kk AA : ℝ) (hx : 0 < x) (hyy : 0 < yy) (hkk : 0 < kk) (hAA : 0 < AA) :
    deriv (fun x ↦ 2 * x * (yy / (AA * x)) * (kk / AA - yy / (AA * x))) x = 2 * (yy / (AA * x)) ^ 2 := by
  have hder : HasDerivAt (fun x ↦ 2 * x * (yy / (AA * x)) * (kk / AA - yy / (AA * x))) _ x :=
    (((hasDerivAt_id' _).const_mul 2).fun_mul ((hasDerivAt_const _ yy).fun_div ((hasDerivAt_id' _).const_mul AA) (by positivity))).fun_mul (((hasDerivAt_const _ yy).fun_div ((hasDerivAt_id' _).const_mul AA) (by positivity)).const_sub (kk / AA))
  rw [hder.deriv]
  field_simp
  ring

/-- At fixed gap s, the function g = 2b/[(s − b)(s − 2b)] of the two-gap method has the derivative 2/s² with respect to b at b = 0. -/
theorem two_gap_sensitivity_deriv_at_zero_image_length (x : ℝ) (hx : 0 < x) (hne : (x - 0) * (x - 2 * 0) ≠ 0) :
    deriv (fun bb ↦ 2 * bb / ((x - bb) * (x - 2 * bb))) 0 = 2 / x ^ 2 := by
  have hder : HasDerivAt (fun bb ↦ 2 * bb / ((x - bb) * (x - 2 * bb))) _ 0 :=
    ((hasDerivAt_id' _).const_mul 2).fun_div (((hasDerivAt_id' _).const_sub x).fun_mul (((hasDerivAt_id' _).const_mul 2).const_sub x)) (by positivity)
  rw [hder.deriv]
  grind

end WorkFunctionAndImageStrengthFrom
